import Mathlib

/-!
# Second-order energy change on dropping the ROHF spin restriction for one closed–virtual pair

Starting from a restricted open-shell Hartree–Fock (ROHF) solution with real orbitals, a closed orbital i is rotated towards a virtual orbital a by the angle ys + xs for α spin and ys − xs for β spin. The spin restriction is xs = 0. The energy change to second order in these angles is taken as given.

With Kᵒ the open-shell exchange matrix, kq = Kᵒ(a,i) and dq = Kᵒ(a,a) − Kᵒ(i,i). The gap is Gq = F(a,a) − F(i,i), where F is the mean of the α and β Fock matrices. In chemists' notation, Jq = (ii|aa) is the Coulomb integral and Kq = (ia|ia) the exchange integral. Further, Dyq = Gq − Jq + 3Kq and Dq = Gq − Jq − Kq − dq²/(4Dyq). Both identities are stated for positive values of all parameters other than the angles.
-/

open Real

namespace SecondOrderEnergyChangeOnDropping

/-- The second-order energy change for the α angle ys + xs and the β angle ys − xs equals −2·kq·xs + 2(Gq − Jq − Kq)·xs² + 2(Gq − Jq + 3Kq)·ys² − 2·dq·xs·ys. -/
theorem energy_change_in_common_and_opposite_angles (xs ys kq dq Gq Jq Kq : ℝ) (hkq : 0 < kq) (hdq : 0 < dq) (hGq : 0 < Gq) (hJq : 0 < Jq)
    (hKq : 0 < Kq) :
    (-kq) * 2 * xs + (Gq - dq / 2) * (ys + xs) ^ 2 + (Gq + dq / 2) * (ys - xs) ^ 2 + 2 * Kq * (2 * ys) ^ 2 - (Jq + Kq) * ((ys + xs) ^ 2 + (ys - xs) ^ 2) = (-2) * kq * xs + 2 * (Gq - Jq - Kq) * xs ^ 2 + 2 * (Gq - Jq + 3 * Kq) * ys ^ 2 - 2 * dq * xs * ys := by
  ring

/-- At the opposite angle xs = kq/(2Dq) and the common angle ys = kq·dq/(4·Dq·Dyq), the second-order energy change −2·kq·xs + 2(Dq + dq²/(4Dyq))·xs² + 2·Dyq·ys² − 2·dq·xs·ys equals −kq²/(2Dq). -/
theorem energy_change_at_first_correction_angles (kq dq Dq Dyq : ℝ) (hkq : 0 < kq) (hdq : 0 < dq) (hDq : 0 < Dq) (hDyq : 0 < Dyq) :
    (-2) * kq * (kq / (2 * Dq)) + 2 * (Dq + dq ^ 2 / (4 * Dyq)) * (kq / (2 * Dq)) ^ 2 + 2 * Dyq * (kq * dq / (4 * Dq * Dyq)) ^ 2 - 2 * dq * (kq / (2 * Dq)) * (kq * dq / (4 * Dq * Dyq)) = (-kq ^ 2) / (2 * Dq) := by
  field_simp
  ring

end SecondOrderEnergyChangeOnDropping
